import Mathlib

/-!
# Razavy double well for a proton between two oxygen atoms: slope of the potential and barrier top relative to the first odd level

A proton moves between two fixed oxygen atoms a distance R apart, bound to each by a Morse potential of depth D, range parameter a and bond length r₀. With energies in units of ε = ħ²a²/(8mₚ), where mₚ is the proton mass, and a constant dropped, the Hamiltonian is −d²/dx² + U(x), with U(x) = (w cosh 2x − m)².

Here x = ay/2, with y the displacement from the midpoint; m = √(D/ε) is the dimensionless depth parameter, not a mass; and w = 2m·exp(−a(R/2 − r₀)). For m > w, U is a double well with barrier height U(0) = (m − w)².

The lowest odd level is taken as given, not proved here: it is w² + 3 + 2w for m = 2 and w² + 5 for m = 3.
-/

open Real

namespace RazavyDoubleWellForAProton

/-- For positive x, w and m, the derivative of the reduced potential U(x) = (w cosh 2x − m)² with respect to x is 4w sinh 2x · (w cosh 2x − m). -/
theorem derivative_of_reduced_potential (x w m : ℝ) (hx : 0 < x) (hw : 0 < w) (hm : 0 < m) :
    deriv (fun x ↦ (w * cosh (2 * x) - m) ^ 2) x = 4 * w * sinh (2 * x) * (w * cosh (2 * x) - m) := by
  have hder : HasDerivAt (fun x ↦ (w * cosh (2 * x) - m) ^ 2) _ x :=
    ((((hasDerivAt_id' _).const_mul 2).cosh.const_mul w).sub_const m).fun_pow 2
  rw [hder.deriv]
  ring

/-- For m = 2 and w > 0, the potential at the midpoint, (2 − w)², minus the lowest odd level, w² + 3 + 2w, equals 1 − 6w. -/
theorem central_potential_minus_odd_level_m_two (w : ℝ) (hw : 0 < w) :
    (2 - w) ^ 2 - (w ^ 2 + 3 + 2 * w) = 1 - 6 * w := by
  ring

/-- For m = 3 and w > 0, the potential at the midpoint, (3 − w)², minus the lowest odd level, w² + 5, equals 4 − 6w. -/
theorem central_potential_minus_odd_level_m_three (w : ℝ) (hw : 0 < w) :
    (3 - w) ^ 2 - (w ^ 2 + 5) = 4 - 6 * w := by
  ring

end RazavyDoubleWellForAProton
